import Mathlib

/-!
# Nuclear spin states and the leading deviation from K = 4 in isotope exchange

Consider the ideal-gas isotope exchange X₂ + X′₂ ⇌ 2 XX′ with equilibrium constant K. The molecules share one Born–Oppenheimer potential, vibrate harmonically and rotate classically. The symbol sp is the spin of each of two identical nuclei; their spin states split into (sp + 1)(2sp + 1) symmetric and sp(2sp + 1) antisymmetric ones.

A vibration of angular frequency ω has the reduced frequency u = ħω/(k_B T) at temperature T. With y = u², it contributes g(y) = −y/24 + y²/2880 − … to the logarithm of the ratio of quantum to classical partition function (the series converges for u < 2π). The symbols ua and ub are the reduced frequencies of X₂ and X′₂. Since y is proportional to the sum of the inverse atomic masses, XX′ has y = (ua² + ub²)/2, and ln(K/4) = 2g((ua² + ub²)/2) − g(ua²) − g(ub²).
-/

open Real

namespace NuclearSpinStatesAndTheLeading

/-- For two identical nuclei of spin sp > 0, the numbers of symmetric and antisymmetric spin states, (sp + 1)(2sp + 1) and sp(2sp + 1), add up to the full spin degeneracy (2sp + 1)². -/
theorem symmetric_and_antisymmetric_spin_counts_sum_to_full_degeneracy (sp : ℝ) (hsp : 0 < sp) :
    (sp + 1) * (2 * sp + 1) + sp * (2 * sp + 1) = (2 * sp + 1) ^ 2 := by
  ring

/-- The terms y²/2880 in ln(K/4), taken twice for XX′ and subtracted once each for X₂ and X′₂, combine to −(ua² − ub²)²/5760. -/
theorem quadratic_vibrational_term_of_diatomic_exchange (ua ub : ℝ) (hua : 0 < ua) (hub : 0 < ub) :
    (2 * ((ua ^ 2 + ub ^ 2) / 2) ^ 2 - ua ^ 4 - ub ^ 4) / 2880 = (-(ua ^ 2 - ub ^ 2) ^ 2) / 5760 := by
  ring

end NuclearSpinStatesAndTheLeading
